import Mathlib

/-!
# Sensitivity of the density ratio and potential step in central-difference drift-diffusion

Electrons in a one-dimensional semiconductor obey the drift-diffusion equation with the Einstein relation, in a steady state with zero current. On a uniform mesh, nᵢ and nᵢ₊₁ are the electron densities at neighbouring nodes, and d = (ψᵢ₊₁ − ψᵢ)/V_T is the step of the electrostatic potential ψ between them in units of the thermal voltage V_T = k_BT/q. Central differences, with the mean density in the drift term, give nᵢ₊₁(1 − d/2) = nᵢ(1 + d/2). This relation is taken as given.

In the first theorem, y is the logarithmic density ratio ln(nᵢ₊₁/nᵢ), so 2(exp y − 1)/(exp y + 1) is the step d. In the second theorem, y is the step d itself, so (2 − y)/(2 + y) is the ratio nᵢ/nᵢ₊₁. The derivatives give the first-order propagation of small errors between density ratio and step.
-/

open Real

namespace SensitivityOfTheDensityRatioAnd

/-- For a positive logarithmic density ratio y, the derivative of the scaled potential step d = 2(exp y − 1)/(exp y + 1) with respect to y equals 1 − d²/4. -/
theorem deriv_potential_step_wrt_log_density_ratio (y : ℝ) (hy : 0 < y) :
    deriv (fun y ↦ 2 * (exp y - 1) / (exp y + 1)) y = 1 - (2 * (exp y - 1) / (exp y + 1)) ^ 2 / 4 := by
  have hder : HasDerivAt (fun y ↦ 2 * (exp y - 1) / (exp y + 1)) _ y :=
    (((hasDerivAt_id' _).exp.sub_const 1).const_mul 2).fun_div ((hasDerivAt_id' _).exp.add_const 1) (by positivity)
  rw [hder.deriv]
  field_simp
  ring

/-- For a positive scaled potential step y other than 2, the derivative of the density ratio nᵢ/nᵢ₊₁ = (2 − y)/(2 + y) with respect to y, divided by that ratio, equals 4/(y² − 4). -/
theorem log_deriv_density_ratio_wrt_potential_step (y : ℝ) (hy : 0 < y) (hne : (2 - y) / (2 + y) ≠ 0) (hne1 : y ^ 2 - 4 ≠ 0) :
    deriv (fun y ↦ (2 - y) / (2 + y)) y / ((2 - y) / (2 + y)) = 4 / (y ^ 2 - 4) := by
  have hder : HasDerivAt (fun y ↦ (2 - y) / (2 + y)) _ y :=
    ((hasDerivAt_id' _).const_sub 2).fun_div ((hasDerivAt_id' _).const_add 2) (by positivity)
  rw [hder.deriv]
  grind

end SensitivityOfTheDensityRatioAnd
